import Mathlib

/-!
# σ potential and the linear bond order–bond length law in a Hückel π system

In a conjugated carbon network with Hückel π electrons, an untwisted bond of length rs and π bond order ps contributes the energy U = f + 2·ps·β, where f(rs) is the σ potential and β(rs) < 0 the resonance integral. The equilibrium length is assumed to be As − Bs·ps, where As is the length at zero bond order and Bs the shortening per unit order. Force balance, f′ + 2·ps·β′ = 0, then requires f′ = −2β′·(As − rs)/Bs. Primes denote derivatives with respect to rs.

Two forms of β are used. In the exponential form β = −ts·exp((As − rs)/ds), ts is the magnitude of β at length As and ds is the decay length. In the inverse-square form β = −ts/rs², ts is a coefficient with dimension energy × length². All parameters and rs are positive.
-/

open Real

namespace PotentialAndTheLinearBondOrder

/-- For the exponential resonance integral β, the σ potential f = (2/Bs)·β·(rs − As + ds) has the slope f′ = −2β′·(As − rs)/Bs that the linear law requires. -/
theorem sigma_potential_slope_for_exponential_resonance_integral (rs As Bs ds ts : ℝ) (hrs : 0 < rs) (hAs : 0 < As) (hBs : 0 < Bs) (hds : 0 < ds)
    (hts : 0 < ts) :
    deriv (fun rs ↦ 2 / Bs * ((-ts) * exp ((As - rs) / ds)) * (rs - As + ds)) rs = (-2) * deriv (fun rs ↦ (-ts) * exp ((As - rs) / ds)) rs * (As - rs) / Bs := by
  have hder1 : HasDerivAt (fun rs ↦ 2 / Bs * ((-ts) * exp ((As - rs) / ds)) * (rs - As + ds)) _ rs :=
    (((((hasDerivAt_id' _).const_sub As).div_const ds).exp.const_mul (-ts)).const_mul (2 / Bs)).fun_mul (((hasDerivAt_id' _).sub_const As).add_const ds)
  have hder2 : HasDerivAt (fun rs ↦ (-ts) * exp ((As - rs) / ds)) _ rs :=
    (((hasDerivAt_id' _).const_sub As).div_const ds).exp.const_mul (-ts)
  rw [hder1.deriv, hder2.deriv]
  field_simp
  ring

/-- For the resonance integral β = −ts/rs², the σ potential f = (2/Bs)·[(rs − As)·β − (ts/rs − ts/As)] has the slope f′ = −2β′·(As − rs)/Bs that the linear law requires. -/
theorem sigma_potential_slope_for_inverse_square_resonance_integral (rs As Bs ts : ℝ) (hrs : 0 < rs) (hAs : 0 < As) (hBs : 0 < Bs) (hts : 0 < ts) :
    deriv (fun rs ↦ 2 / Bs * ((rs - As) * ((-ts) / rs ^ 2) - (ts / rs - ts / As))) rs = (-2) * deriv (fun rs ↦ (-ts) / rs ^ 2) rs * (As - rs) / Bs := by
  have hder1 : HasDerivAt (fun rs ↦ 2 / Bs * ((rs - As) * ((-ts) / rs ^ 2) - (ts / rs - ts / As))) _ rs :=
    ((((hasDerivAt_id' _).sub_const As).fun_mul ((hasDerivAt_const _ (-ts)).fun_div ((hasDerivAt_id' _).fun_pow 2) (by positivity))).fun_sub (((hasDerivAt_const _ ts).fun_div (hasDerivAt_id' _) (by positivity)).sub_const (ts / As))).const_mul (2 / Bs)
  have hder2 : HasDerivAt (fun rs ↦ (-ts) / rs ^ 2) _ rs :=
    (hasDerivAt_const _ (-ts)).fun_div ((hasDerivAt_id' _).fun_pow 2) (by positivity)
  rw [hder1.deriv, hder2.deriv]
  ring

/-- For the exponential resonance integral β and the σ potential f = (2/Bs)·β·(rs − As + ds), the slope of the bond potential U = f + 2·ps·β at fixed bond order is (2/Bs)·β′ times the displacement of rs from the length As − Bs·ps. -/
theorem bond_potential_slope_at_fixed_order_for_exponential_resonance_integral (rs As Bs ds ts ps : ℝ) (hrs : 0 < rs) (hAs : 0 < As) (hBs : 0 < Bs) (hds : 0 < ds)
    (hts : 0 < ts) (hps : 0 < ps) :
    deriv (fun rs ↦ 2 / Bs * ((-ts) * exp ((As - rs) / ds)) * (rs - As + ds) + 2 * ps * ((-ts) * exp ((As - rs) / ds))) rs = 2 / Bs * deriv (fun rs ↦ (-ts) * exp ((As - rs) / ds)) rs * (rs - (As - Bs * ps)) := by
  have hder1 : HasDerivAt (fun rs ↦ 2 / Bs * ((-ts) * exp ((As - rs) / ds)) * (rs - As + ds) + 2 * ps * ((-ts) * exp ((As - rs) / ds))) _ rs :=
    ((((((hasDerivAt_id' _).const_sub As).div_const ds).exp.const_mul (-ts)).const_mul (2 / Bs)).fun_mul (((hasDerivAt_id' _).sub_const As).add_const ds)).fun_add (((((hasDerivAt_id' _).const_sub As).div_const ds).exp.const_mul (-ts)).const_mul (2 * ps))
  have hder2 : HasDerivAt (fun rs ↦ (-ts) * exp ((As - rs) / ds)) _ rs :=
    (((hasDerivAt_id' _).const_sub As).div_const ds).exp.const_mul (-ts)
  rw [hder1.deriv, hder2.deriv]
  field_simp
  ring

end PotentialAndTheLinearBondOrder
